import Mathlib

/-!
# Interface-trap passivation by atomic hydrogen under an Al gate

During an anneal at constant temperature, atomic hydrogen in an oxide film of thickness d on (111)Si permanently passivates interface traps, one atom per trap. The hydrogen is uniform, with density H0 at time t = 0, and is not resupplied. N0 is the initial active-trap density per area.

Traps are passivated at the rate k1·(trap density)·(hydrogen density). Dimerisation removes k2·(hydrogen density)² atoms per volume and time; fixed sinks remove kk·(hydrogen density). The hydrogen density is Hdim with dimerisation alone, Hfo with sinks alone and Hb with both; q is the denominator in Hb = H0·exp(−kk·t)/q. Nfo is the active-trap density belonging to Hfo.

Only cc and lnuf account for trap-bound hydrogen, without sinks: p = k1/k2, cc = p·N0/((1 − p)·H0·d), and lnuf is the logarithm of the fraction of traps still active when hydrogen runs out.
-/

open Real

namespace InterfaceTrapPassivationByAtomicHydrogen

/-- The hydrogen density H0/(1 + k2·H0·t) satisfies the rate equation for loss by dimerisation alone: its time derivative is −k2 times its square. -/
theorem dimerisation_hydrogen_density_satisfies_rate_equation (t k2 H0 Hdim : ℝ) (ht : 0 < t) (hk2 : 0 < k2) (hH0 : 0 < H0)
    (eHdim : Hdim = H0 / (1 + k2 * H0 * t)) :
    deriv (fun t ↦ H0 / (1 + k2 * H0 * t)) t = (-k2) * Hdim ^ 2 := by
  subst eHdim
  have hder : HasDerivAt (fun t ↦ H0 / (1 + k2 * H0 * t)) _ t :=
    (hasDerivAt_const _ H0).fun_div (((hasDerivAt_id' _).const_mul (k2 * H0)).const_add 1) (by positivity)
  rw [hder.deriv]
  field_simp
  ring

/-- With hydrogen lost only at fixed sinks, the trap density Nfo satisfies the passivation equation: its time derivative is −k1·Nfo·Hfo. -/
theorem trap_density_with_first_order_loss_satisfies_passivation_equation (t k1 kk H0 N0 Hfo Nfo : ℝ) (ht : 0 < t) (hk1 : 0 < k1) (hkk : 0 < kk) (hH0 : 0 < H0)
    (hN0 : 0 < N0) (eHfo : Hfo = H0 * exp ((-kk) * t))
    (eNfo : Nfo = N0 * exp ((-(k1 * H0 / kk)) * (1 - exp ((-kk) * t)))) :
    deriv (fun t ↦ N0 * exp ((-(k1 * H0 / kk)) * (1 - exp ((-kk) * t)))) t = (-k1) * Nfo * Hfo := by
  subst eNfo eHfo
  have hder : HasDerivAt (fun t ↦ N0 * exp ((-(k1 * H0 / kk)) * (1 - exp ((-kk) * t)))) _ t :=
    ((((hasDerivAt_id' _).const_mul (-kk)).exp.const_sub 1).const_mul (-(k1 * H0 / kk))).exp.const_mul N0
  rw [hder.deriv]
  field_simp

/-- The hydrogen density Hb satisfies the rate equation for sinks and dimerisation acting together: its time derivative is −kk·Hb − k2·Hb². -/
theorem hydrogen_density_with_both_losses_satisfies_rate_equation (t k2 kk H0 q Hb : ℝ) (ht : 0 < t) (hk2 : 0 < k2) (hkk : 0 < kk) (hH0 : 0 < H0)
    (hne : q ≠ 0) (hne1 : 1 + k2 * H0 / kk * (1 - exp ((-kk) * t)) ≠ 0)
    (eq : q = 1 + k2 * H0 / kk * (1 - exp ((-kk) * t))) (eHb : Hb = H0 * exp ((-kk) * t) / q) :
    deriv (fun t ↦ H0 * exp ((-kk) * t) / (1 + k2 * H0 / kk * (1 - exp ((-kk) * t)))) t = (-kk) * Hb - k2 * Hb ^ 2 := by
  subst eHb eq
  have hder : HasDerivAt (fun t ↦ H0 * exp ((-kk) * t) / (1 + k2 * H0 / kk * (1 - exp ((-kk) * t)))) _ t :=
    (((hasDerivAt_id' _).const_mul (-kk)).exp.const_mul H0).fun_div (((((hasDerivAt_id' _).const_mul (-kk)).exp.const_sub 1).const_mul (k2 * H0 / kk)).const_add 1) hne1
  rw [hder.deriv]
  field_simp

/-- At the active-trap fraction u whose logarithm is lnuf, the terms (1 + cc)·u^(1/p) and cc·u, whose difference is the hydrogen density relative to H0, have equal logarithms. -/
theorem log_hydrogen_terms_equal_at_trap_floor (p cc lnuf : ℝ) (hp : 0 < p) (hcc : 0 < cc) (hne : 1 - p ≠ 0)
    (elnuf : lnuf = p / (1 - p) * (log cc - log (1 + cc))) :
    log (1 + cc) + lnuf / p = log cc + lnuf := by
  subst elnuf
  field_simp
  ring

end InterfaceTrapPassivationByAtomicHydrogen
